import Mathlib

/-!
# Electron drift in a uniform field: derivatives of the Maxwell factor and of a density under a chaotic map

Classical, independent electrons of effective mass ms start in equilibrium at inverse temperature bs = 1/(k_B T). A uniform force Fs acts along x, and vr is the velocity component along x. The equilibrium density depends on vr through the Maxwell factor exp(−bs·ms·vr²/2). In Liouville's equation, the force contributes −(Fs/ms) times the vr-derivative of the density.

In a separate chaotic-map model of the drift, uu is an electron's fractional position within its cell. At each step the electron moves one cell forward if uu < pp, and one cell backward otherwise, with each branch stretched over the whole cell. Thus pp and 1 − pp are the forward and backward fractions for a uniform density. One step takes a density w(uu) to pp·w(pp·uu) + (1 − pp)·w(pp + (1 − pp)·uu). The unnormalised cubic w(uu) = uu³ serves as an example.
-/

open Real

namespace ElectronDriftInAUniformField

/-- For positive Fs, ms and bs, the force term of Liouville's equation applied to the Maxwell factor, that is −(Fs/ms) times its derivative with respect to vr, equals bs·Fs·vr times the Maxwell factor. -/
theorem force_term_on_maxwell_factor (Fs ms bs vr : ℝ) (hFs : 0 < Fs) (hms : 0 < ms) (hbs : 0 < bs) :
    (-(Fs / ms)) * deriv (fun vr ↦ exp ((-bs) * ms * vr ^ 2 / 2)) vr = bs * Fs * vr * exp ((-bs) * ms * vr ^ 2 / 2) := by
  have hder : HasDerivAt (fun vr ↦ exp ((-bs) * ms * vr ^ 2 / 2)) _ vr :=
    ((((hasDerivAt_id' _).fun_pow 2).const_mul ((-bs) * ms)).div_const 2).exp
  rw [hder.deriv]
  field_simp
  ring

/-- For positive pp and uu, the slope of the cubic density w(uu) = uu³ after one step of the map is pp² times the original slope at pp·uu plus (1 − pp)² times the original slope at pp + (1 − pp)·uu. -/
theorem slope_of_cubic_density_after_one_map_step (pp uu : ℝ) (hpp : 0 < pp) (huu : 0 < uu) :
    deriv (fun uu ↦ pp * (pp * uu) ^ 3 + (1 - pp) * (pp + (1 - pp) * uu) ^ 3) uu = pp ^ 2 * 3 * (pp * uu) ^ 2 + (1 - pp) ^ 2 * 3 * (pp + (1 - pp) * uu) ^ 2 := by
  have hder : HasDerivAt (fun uu ↦ pp * (pp * uu) ^ 3 + (1 - pp) * (pp + (1 - pp) * uu) ^ 3) _ uu :=
    ((((hasDerivAt_id' _).const_mul pp).fun_pow 3).const_mul pp).fun_add (((((hasDerivAt_id' _).const_mul (1 - pp)).const_add pp).fun_pow 3).const_mul (1 - pp))
  rw [hder.deriv]
  ring

end ElectronDriftInAUniformField
